import Mathlib

/-!
# Condensate fraction and critical density in a zero-range process

Ions hop on a ring of lattice sites. The gaps between them form a zero-range process: a gap of n ≥ 1 vacancies loses one at rate u(n) = 1 + b/n, with b > 2. The steady state factorises with weights f(0) = 1, f(n) = 1/(u(1)⋯u(n)). Taken as given are Σf(n) = b/(b−1), Σn·f(n) = b/((b−1)(b−2)), and that their ratio is the critical density ρ_c = 1/(b−2). When the number ρ of vacancies per ion exceeds ρ_c, the excess condenses into one gap on a large ring. The ion occupancy is c = 1/(1+ρ), with critical value c_c = (b−2)/(b−1). Dividing u(1) by γ > 0 multiplies every f(n) with n ≥ 1 by γ. In the theorems, which are algebraic identities, bb is b, rr is ρ and gm is γ.
-/

open Real

namespace CondensateFractionAndCriticalDensityIn

/-- For positive ρ and b with nonzero denominators, the excess vacancies per lattice site, (ρ − ρ_c)/(1+ρ) with ρ_c = 1/(b−2), equal 1 − (b−1)/((b−2)(1+ρ)), which is 1 − c/c_c. -/
theorem condensate_fraction_eq_one_sub_occupancy_ratio (rr bb : ℝ) (hrr : 0 < rr) (hbb : 0 < bb) (hne : bb - 2 ≠ 0)
    (hne1 : (bb - 2) * (1 + rr) ≠ 0) :
    (rr - 1 / (bb - 2)) / (1 + rr) = 1 - (bb - 1) / ((bb - 2) * (1 + rr)) := by
  field_simp
  ring

/-- With u(1) divided by γ, the critical density is the ratio of the first moment γb/((b−1)(b−2)) of the weights to their sum 1 + γ(b/(b−1) − 1). For positive γ and b with nonzero denominators, this ratio equals γb/((b−2)(b−1+γ)). -/
theorem critical_density_ratio_with_rescaled_first_rate (gm bb : ℝ) (hgm : 0 < gm) (hbb : 0 < bb) (hne : 1 + gm * (bb / (bb - 1) - 1) ≠ 0)
    (hne1 : (bb - 1) * (bb - 2) ≠ 0) (hne2 : bb - 1 ≠ 0)
    (hne3 : (bb - 2) * (bb - 1 + gm) ≠ 0) :
    gm * bb / ((bb - 1) * (bb - 2)) / (1 + gm * (bb / (bb - 1) - 1)) = gm * bb / ((bb - 2) * (bb - 1 + gm)) := by
  field_simp
  ring

end CondensateFractionAndCriticalDensityIn
